import Mathlib

/-!
# Leg resistance and noise-equivalent power of a thermopile

A thermopile of nn identical couples, electrically in series, reads the temperature of an absorber above a substrate at temperature T. Each couple has a leg of material a and one of material b, with resistivities ra and rb, equal length L and cross-sections A_a and A_b. The total shape factors are al = nn·A_a/L and be = nn·A_b/L. Contacts add no resistance.

The legs have total thermal conductance gl; all other heat paths to the substrate have conductance g0. The noise-equivalent power (NEP) is taken at low frequency, without current drawn, and for the area ratio A_a/A_b that gives the least resistance at fixed gl. Its square is given in units of 4k_BT/Z. Here zt = Z·T and Z = S²/(√(k_a·ra) + √(k_b·rb))², with S the difference of the Seebeck coefficients and k_a, k_b the thermal conductivities.
-/

open Real

namespace LegResistanceAndNoiseEquivalentPower

/-- The resistance of nn couples in series equals nn² times the sum of each material's resistivity divided by its total shape factor. -/
theorem series_resistance_eq_couples_sq_mul_shape_factor_sum (al be ra rb nn : ℝ) (hal : 0 < al) (hbe : 0 < be) (hra : 0 < ra) (hrb : 0 < rb)
    (hnn : 0 < nn) :
    nn * (ra / (al / nn) + rb / (be / nn)) = nn ^ 2 * (ra / al + rb / be) := by
  field_simp

/-- The squared NEP from Johnson noise alone, (g0 + gl)²/gl in the chosen units, equals 4·g0 plus the mismatch term (gl − g0)²/gl. -/
theorem johnson_nep_sq_eq_constant_add_mismatch_term (g0 gl : ℝ) (hg0 : 0 < g0) (hgl : 0 < gl) :
    (g0 + gl) ^ 2 / gl = 4 * g0 + (gl - g0) ^ 2 / gl := by
  field_simp
  ring

/-- With Johnson noise and temperature-fluctuation noise both included, the squared NEP at the leg conductance g0/√(1 + zt) is g0·(1 + √(1 + zt))² in the chosen units. -/
theorem total_nep_sq_at_leg_conductance_g0_div_sqrt (g0 zt : ℝ) (hg0 : 0 < g0) (hzt : 0 < zt) :
    (g0 + g0 / √(1 + zt)) ^ 2 / (g0 / √(1 + zt)) + zt * (g0 + g0 / √(1 + zt)) = g0 * (1 + √(1 + zt)) ^ 2 := by
  grind

end LegResistanceAndNoiseEquivalentPower
